import Mathlib

/-!
# Constant field and donor-sheet response in a lightly doped MOSFET drain

In an n-channel MOSFET, a lightly doped n⁻ region of length L lies between the channel, which ends at y = 0, and the n⁺ drain edge at y = L. The potential u, counted from the saturation voltage, is taken to obey u″ = u/a² − K(y). Here a is the decay length of the channel potential and K is the donor charge density divided by the permittivity, with K = 0 in the channel. Towards the source u decays to zero. W is the drain voltage minus the saturation voltage, so u(L) = W. A constant field E = du/dy in the n⁻ region gives u = E·(a + y) there. For a single thin donor sheet of unit strength, K = δ(y − z), z is the position of the sheet, and the n⁺ edge is held at u = 0.
-/

open Real

namespace ConstantFieldAndDonorSheetResponse

/-- For the constant field W/(a + L), the linear potential E·(a + y) takes the value W at the n⁺ edge y = L. -/
theorem flat_field_potential_at_drain_edge (a L W : ℝ) (ha : 0 < a) (hL : 0 < L) (hW : 0 < W) :
    W / (a + L) * (a + L) = W := by
  field_simp

/-- The potential of a unit donor sheet at z, in the form valid on the drain side of the sheet, has the slope −exp(−(L − z)/a) with respect to y at the n⁺ edge y = L. -/
theorem deriv_sheet_response_at_drain_edge (a L z : ℝ) (ha : 0 < a) (hL : 0 < L) (hz : 0 < z) :
    deriv (fun y ↦ a / 2 * (exp ((-(y - z)) / a) - exp ((-(2 * L - y - z)) / a))) L = -exp ((-(L - z)) / a) := by
  have hder : HasDerivAt (fun y ↦ a / 2 * (exp ((-(y - z)) / a) - exp ((-(2 * L - y - z)) / a))) _ L :=
    ((((hasDerivAt_id' _).sub_const z).fun_neg.div_const a).exp.fun_sub ((((hasDerivAt_id' _).const_sub (2 * L)).sub_const z).fun_neg.div_const a).exp).const_mul (a / 2)
  rw [hder.deriv]
  field_simp
  ring

end ConstantFieldAndDonorSheetResponse
